import Mathlib

/-!
# McConnell constant of a C–H bond: parameter sensitivities and the full CI denominator

A frozen carbon π spin population ρ polarises a nonpolar two-electron C–H bond (zero differential overlap) through exchange, giving the proton hyperfine coupling Qρ at small ρ. The hopping integral is −ts; us is the mean on-site minus the intersite repulsion; kh is the π orbital's exchange integral with the carbon hybrid minus that with hydrogen 1s.

The following are premises. For us < 2·ts, unrestricted Hartree–Fock (UHF) gives Qsym = −kh/(2(2·ts−us)), which is Q divided by the coupling of one full hydrogen 1s spin. In full configuration interaction (CI), with gs = us/(2·ts) and r = √(gs²+4), the lower singlet lies Δ_T = ts·(r−gs) below the triplet and has covalent weight w = (r+gs)/(2r). The denominator Δ_CI = Δ_T/(2w) then replaces 2·ts−us; dCIs denotes the closed form of Δ_CI/(2·ts).
-/

open Real

namespace McconnellConstantOfACH

/-- For positive ts, kh and us with us ≠ 2·ts, the UHF expression Qsym satisfies ts·(∂Qsym/∂ts)/Qsym = −1/(1 − us/(2·ts)). The left side is the derivative of ln|Qsym| with respect to ln ts at fixed kh and us. -/
theorem uhf_mcconnell_sensitivity_to_log_hopping (ts kh us Qsym : ℝ) (hts : 0 < ts) (hkh : 0 < kh) (hus : 0 < us)
    (hne : 2 * (2 * ts - us) ≠ 0) (hne1 : Qsym ≠ 0) (hne2 : 1 - us / (2 * ts) ≠ 0)
    (eQsym : Qsym = (-kh) / (2 * (2 * ts - us))) :
    ts * deriv (fun ts ↦ (-kh) / (2 * (2 * ts - us))) ts / Qsym = (-1) / (1 - us / (2 * ts)) := by
  subst eQsym
  have hder : HasDerivAt (fun ts ↦ (-kh) / (2 * (2 * ts - us))) _ ts :=
    (hasDerivAt_const _ (-kh)).fun_div ((((hasDerivAt_id' _).const_mul 2).sub_const us).const_mul 2) hne
  rw [hder.deriv]
  field_simp
  ring

/-- For positive ts, kh and us with us ≠ 2·ts, the UHF expression Qsym satisfies us·(∂Qsym/∂us)/Qsym = (us/(2·ts))/(1 − us/(2·ts)). The left side is the derivative of ln|Qsym| with respect to ln us at fixed kh and ts. -/
theorem uhf_mcconnell_sensitivity_to_log_repulsion (ts kh us Qsym : ℝ) (hts : 0 < ts) (hkh : 0 < kh) (hus : 0 < us)
    (hne : 2 * (2 * ts - us) ≠ 0) (hne1 : Qsym ≠ 0) (hne2 : 1 - us / (2 * ts) ≠ 0)
    (eQsym : Qsym = (-kh) / (2 * (2 * ts - us))) :
    us * deriv (fun us ↦ (-kh) / (2 * (2 * ts - us))) us / Qsym = us / (2 * ts) / (1 - us / (2 * ts)) := by
  subst eQsym
  have hder : HasDerivAt (fun us ↦ (-kh) / (2 * (2 * ts - us))) _ us :=
    (hasDerivAt_const _ (-kh)).fun_div (((hasDerivAt_id' _).const_sub (2 * ts)).const_mul 2) hne
  rw [hder.deriv]
  field_simp
  ring

/-- For gs > 0 and r = √(gs² + 4), the singlet–triplet gap in units of 2·ts, (r − gs)/2, divided by twice the covalent weight, (r + gs)/r, equals dCIs = r·(r − gs)²/8. -/
theorem full_ci_denominator_closed_form (gs dCIs : ℝ) (hgs : 0 < gs)
    (edCIs : dCIs = √(gs ^ 2 + 4) * (√(gs ^ 2 + 4) - gs) ^ 2 / 8) :
    (√(gs ^ 2 + 4) - gs) / 2 / ((√(gs ^ 2 + 4) + gs) / √(gs ^ 2 + 4)) = dCIs := by
  subst edCIs
  grind

end McconnellConstantOfACH
